import Mathlib

/-!
# Total conversion of a longitudinal wave to shear at a free surface

A plane longitudinal wave in an undamped, isotropic elastic half-space meets the traction-free surface and is reflected as a longitudinal wave and a shear wave polarised in the plane of incidence. Conversion to shear is total when the reflected longitudinal amplitude vanishes. Squared, this condition reads (y − 2)⁴ = 16(y − 1)(qy − 1).

Here y = 1/sin²b, where b is the angle of the shear wave from the surface normal, and q = v_T²/v_L² is the squared ratio of shear to longitudinal wave speed. The symbol cub stands for the cubic y³ − 8y² + (24 − 16q)y − 16(1 − q). The shifted and rescaled variables are uu = (3y − 8)/4 and gg = 6q − 1.
-/

open Real

namespace TotalConversionOfALongitudinalWave

/-- The left side minus the right side of the squared condition for total conversion to shear equals y times the cubic cub. -/
theorem total_conversion_quartic_eq_y_mul_cubic (y q cub : ℝ) (hy : 0 < y) (hq : 0 < q)
    (ecub : cub = y ^ 3 - 8 * y ^ 2 + (24 - 16 * q) * y - 16 * (1 - q)) :
    (y - 2) ^ 4 - 16 * (y - 1) * (q * y - 1) = y * cub := by
  subst ecub
  ring

/-- Written in terms of uu and gg, the cubic for total conversion is 64/27 times a cubic in uu that has no quadratic term. -/
theorem total_conversion_cubic_to_depressed_form (uu gg : ℝ) (huu : 0 < uu) (hgg : 0 < gg) :
    ((8 + 4 * uu) / 3) ^ 3 - 8 * ((8 + 4 * uu) / 3) ^ 2 + (24 - 16 * ((gg + 1) / 6)) * ((8 + 4 * uu) / 3) - 16 * (1 - (gg + 1) / 6) = 64 * (uu ^ 3 - 3 * gg * uu / 2 + (19 - 15 * gg) / 8) / 27 := by
  ring

end TotalConversionOfALongitudinalWave
